import Mathlib

/-!
# Adatom profile and step capture on a terrace in step-flow growth of InP (001)

A tilted InP (001) surface grows by capturing indium adatoms at parallel, equally spaced steps. Both edges of a terrace are perfect sinks, no islands nucleate, and the adatom profile is steady. The terrace width is w, and x runs across the terrace from its centre, so the edges lie at x = ±w/2. The adatom density per area in excess of its equilibrium value at a step is n. J is the net arrival rate per area at n = 0, tau the adatom lifetime before desorption, Ds the surface diffusion coefficient, and ell the diffusion length, with Ds = ell²/tau. The quantities w, ell, J and tau are positive. The theorems take as given the profile n(x) = J·tau·(1 − cosh(x/ell)/cosh(w/(2·ell))), which comes from the balance of diffusion, desorption and arrival, Ds·d²n/dx² − n/tau + J = 0.
-/

open Real

namespace AdatomProfileAndStepCaptureOn

/-- The excess adatom density n(x) is zero at the step edge x = w/2. -/
theorem excess_density_vanishes_at_right_edge (w ell J tau : ℝ) (hw : 0 < w) (hell : 0 < ell) (hJ : 0 < J) (htau : 0 < tau) :
    J * tau * (1 - cosh (w / 2 / ell) / cosh (w / (2 * ell))) = 0 := by
  field_simp
  ring

/-- The excess adatom density n(x) is zero at the step edge x = −w/2. -/
theorem excess_density_vanishes_at_left_edge (w ell J tau : ℝ) (hw : 0 < w) (hell : 0 < ell) (hJ : 0 < J) (htau : 0 < tau) :
    J * tau * (1 - cosh ((-w) / 2 / ell) / cosh (w / (2 * ell))) = 0 := by
  simp only [Real.sinh_eq, Real.cosh_eq, Real.tanh_eq_sinh_div_cosh]
  field_simp
  ring

/-- With Ds = ell²/tau, twice the diffusive adatom flux −Ds·dn/dx into the step edge at x = w/2 equals 2·J·ell·tanh(w/(2·ell)). -/
theorem twice_diffusive_flux_into_step_edge (w ell J tau Ds : ℝ) (hw : 0 < w) (hell : 0 < ell) (hJ : 0 < J) (htau : 0 < tau)
    (eDs : Ds = ell ^ 2 / tau) :
    (-2) * Ds * deriv (fun x ↦ J * tau * (1 - cosh (x / ell) / cosh (w / (2 * ell)))) (w / 2) = 2 * J * ell * tanh (w / (2 * ell)) := by
  subst eDs
  have hder : HasDerivAt (fun x ↦ J * tau * (1 - cosh (x / ell) / cosh (w / (2 * ell)))) _ (w / 2) :=
    ((((hasDerivAt_id' _).div_const ell).cosh.div_const (cosh (w / (2 * ell)))).const_sub 1).const_mul (J * tau)
  rw [hder.deriv]
  rw [Real.tanh_eq_sinh_div_cosh]
  field_simp

end AdatomProfileAndStepCaptureOn
